import Mathlib

/-!
# Power sums of direction cosines in a tetrahedral model of methane

Methane is modelled as a rigid regular tetrahedron of point charges, with carbon at the origin and four equal hydrogen charges along the unit vectors e₁ = (1, 1, 1)/√3, e₂ = (1, −1, −1)/√3, e₃ = (−1, 1, −1)/√3 and e₄ = (−1, −1, 1)/√3. The multipole terms of its electrostatic potential contain Legendre polynomials of the cosines between the bonds and the direction of observation, summed over the bonds, and hence sums of powers of these cosines.

In the theorems, x, y, z are the Cartesian coordinates of the observation point, all assumed positive. rho2 = x² + y² + z² is its squared distance from the carbon site, and rho = √rho2 is that distance. With the direction n = (x, y, z)/rho, the symbols m1, m2, m3, m4 are the cosines e₁·n, e₂·n, e₃·n, e₄·n.
-/

open Real

namespace PowerSumsOfDirectionCosinesIn

/-- For an observation point with positive coordinates, the cubes of the cosines between its direction and the four tetrahedral bonds sum to 8xyz/(√3·rho³). -/
theorem sum_of_cubed_bond_cosines (x y z rho2 rho m1 m2 m3 m4 : ℝ) (hx : 0 < x) (hy : 0 < y) (hz : 0 < z)
    (erho2 : rho2 = x ^ 2 + y ^ 2 + z ^ 2) (erho : rho = √rho2)
    (em1 : m1 = (x + y + z) / (√3 * rho)) (em2 : m2 = (x - y - z) / (√3 * rho))
    (em3 : m3 = ((-x) + y - z) / (√3 * rho)) (em4 : m4 = ((-x) - y + z) / (√3 * rho)) :
    m1 ^ 3 + m2 ^ 3 + m3 ^ 3 + m4 ^ 3 = 8 * x * y * z / (√3 * rho ^ 3) := by
  subst em4 em3 em2 em1 erho erho2
  field_simp
  rw [Real.sq_sqrt (by positivity)]
  ring

/-- For an observation point with positive coordinates, the fifth powers of the cosines between its direction and the four tetrahedral bonds sum to 80xyz/(9√3·rho³). -/
theorem sum_of_fifth_powers_of_bond_cosines (x y z rho2 rho m1 m2 m3 m4 : ℝ) (hx : 0 < x) (hy : 0 < y) (hz : 0 < z)
    (erho2 : rho2 = x ^ 2 + y ^ 2 + z ^ 2) (erho : rho = √rho2)
    (em1 : m1 = (x + y + z) / (√3 * rho)) (em2 : m2 = (x - y - z) / (√3 * rho))
    (em3 : m3 = ((-x) + y - z) / (√3 * rho)) (em4 : m4 = ((-x) - y + z) / (√3 * rho)) :
    m1 ^ 5 + m2 ^ 5 + m3 ^ 5 + m4 ^ 5 = 80 * x * y * z / (9 * √3 * rho ^ 3) := by
  subst em4 em3 em2 em1 erho erho2
  grind

end PowerSumsOfDirectionCosinesIn
